import Mathlib

/-!
# Fano profile of the Mg 3p4s ¹P resonance

The 3p4s ¹P state of Mg is treated as one isolated resonance at energy Er in one open continuum, with width Γ (full width at half maximum) and a background cross-section σ0, both independent of energy. The constant q is the profile index. In the decomposition of the cross-section, x = 2(E − Er)/Γ, where E is the energy. In the derivative, the line is averaged over a Lorentzian slit of full width at half maximum w, and x = 2(E − Er)/(Γ + w); the recorded line in units of σ0 is then 1 + Γ/(Γ + w) · (q² − 1 + 2qx)/(1 + x²).

V is the coupling of the discrete state to the continuum, with Γ = 2πV² and q = A/(πVc). A is the dipole amplitude to the discrete state including its continuum admixture, and c that to the unperturbed, energy-normalised continuum. V, A and c are taken as positive.
-/

open Real

namespace FanoProfileOfTheMgP

/-- The Fano profile is the sum of a constant background of 1, a symmetric Lorentzian term with coefficient q² − 1 and an odd dispersive term with coefficient 2q. -/
theorem fano_profile_eq_background_add_lorentzian_add_dispersive (q x : ℝ) (hne : 1 + x ^ 2 ≠ 0) :
    (q + x) ^ 2 / (1 + x ^ 2) = 1 + (q ^ 2 - 1) / (1 + x ^ 2) + 2 * q * x / (1 + x ^ 2) := by
  field_simp
  ring

/-- The derivative of the resonant fraction (q² − 1 + 2qx)/(1 + x²) with respect to the reduced energy x is 2(q + x)(1 − qx)/(1 + x²)². -/
theorem deriv_resonant_fraction (q x : ℝ) (hne : 1 + x ^ 2 ≠ 0) (hne1 : (1 + x ^ 2) ^ 2 ≠ 0) :
    deriv (fun x ↦ (q ^ 2 - 1 + 2 * q * x) / (1 + x ^ 2)) x = 2 * (q + x) * (1 - q * x) / (1 + x ^ 2) ^ 2 := by
  have hder : HasDerivAt (fun x ↦ (q ^ 2 - 1 + 2 * q * x) / (1 + x ^ 2)) _ x :=
    (((hasDerivAt_id' _).const_mul (2 * q)).const_add (q ^ 2 - 1)).fun_div (((hasDerivAt_id' _).fun_pow 2).const_add 1) hne
  rw [hder.deriv]
  ring

/-- With q = A/(πVc) and Γ = 2πV², the product q²Γ equals 2A²/(πc²), an expression without the coupling V. -/
theorem q_sq_mul_width_eq_amplitude_ratio (V A c : ℝ) (hV : 0 < V) (hA : 0 < A) (hc : 0 < c) :
    (A / (π * V * c)) ^ 2 * 2 * π * V ^ 2 = 2 * A ^ 2 / (π * c ^ 2) := by
  field_simp

end FanoProfileOfTheMgP
